import Mathlib

/-!
# Current tail of an IGBT with quadratic emitter recombination

After turn-off, an IGBT's stored charge recombines in the base and leaks into the emitter, quadratically in the junction carrier density. The base is neutral, of fixed width and in high-level injection, with constant mobilities and lifetime and the Einstein relation. Carrier density and electron current vanish at the depletion edge, and the electron current is small throughout.

mup is the hole mobility, bb the electron-to-hole mobility ratio, Vt the thermal voltage, p the density of each carrier type, g its gradient dp/dx, and Ef the electric field. jel and jho are the electron and hole current densities along +x, divided by the elementary charge. cur is the tail current density at time t, ja its initial value, ta the base lifetime, and jk the current density at which emitter loss equals base recombination.
-/

open Real

namespace CurrentTailOfAnIgbtWith

/-- For drift-diffusion currents with equal electron and hole densities, the total current density divided by the elementary charge is (1 + 1/bb)·jel − 2·mup·Vt·g, in which the electric field no longer appears explicitly. -/
theorem total_current_with_field_eliminated (mup bb Vt p g Ef jel jho : ℝ) (hmup : 0 < mup) (hbb : 0 < bb) (hVt : 0 < Vt)
    (hp : 0 < p) (ejel : jel = bb * mup * (p * Ef + Vt * g))
    (ejho : jho = mup * (p * Ef - Vt * g)) :
    jel + jho = (1 + 1 / bb) * jel - 2 * mup * Vt * g := by
  subst ejho ejel
  field_simp
  ring

/-- At any time t > 0 where its denominator is nonzero, the tail current density cur = ja / ((1 + ja/jk)·exp(t/ta) − ja/jk) has time derivative −(cur/ta)·(1 + cur/jk). -/
theorem tail_formula_satisfies_decay_equation (ja jk ta t cur : ℝ) (hja : 0 < ja) (hjk : 0 < jk) (hta : 0 < ta) (ht : 0 < t)
    (hne : (1 + ja / jk) * exp (t / ta) - ja / jk ≠ 0)
    (ecur : cur = ja / ((1 + ja / jk) * exp (t / ta) - ja / jk)) :
    deriv (fun t ↦ ja / ((1 + ja / jk) * exp (t / ta) - ja / jk)) t = (-(cur / ta)) * (1 + cur / jk) := by
  subst ecur
  have hder : HasDerivAt (fun t ↦ ja / ((1 + ja / jk) * exp (t / ta) - ja / jk)) _ t :=
    (hasDerivAt_const _ ja).fun_div ((((hasDerivAt_id' _).div_const ta).exp.const_mul (1 + ja / jk)).sub_const (ja / jk)) hne
  rw [hder.deriv]
  grind

/-- At t = 0, the tail current density ja / ((1 + ja/jk)·exp(t/ta) − ja/jk) equals ja. -/
theorem tail_formula_initial_value (ja jk ta : ℝ) (hja : 0 < ja) (hjk : 0 < jk) (hta : 0 < ta)
    (hne : (1 + ja / jk) * exp (0 / ta) - ja / jk ≠ 0) :
    ja / ((1 + ja / jk) * exp (0 / ta) - ja / jk) = ja := by
  norm_num

end CurrentTailOfAnIgbtWith
